import Mathlib

/-!
# Effective stiffness ratio of a bond-diluted body-centred spring network in a three-mode model

A body-centred lattice with cubic cell edge L has central-force springs of stiffness k₁ between first neighbours and k₂ between second neighbours. Each bond is present independently with probability p. Effective-medium theory replaces the diluted network by a complete one with stiffnesses K₁ and K₂. In the theorems, rho = k₂/k₁ is the original stiffness ratio and r = K₂/K₁ is the effective ratio. Only the three displacement modes with wavevector (π/L)(1,1,1) are admitted. The effective-medium conditions, taken here as premises, are then

K₁/k₁ = [p(4 + 6r) − 3]/(1 + 6r),
K₂/k₂ = [p(2 + 3r) − 3r]/2.

Requiring these stiffnesses to reproduce the ratio r and clearing denominators gives the self-consistency condition

2r[p(4 + 6r) − 3] − rho(1 + 6r)[p(2 + 3r) − 3r] = 0.

The rigidity threshold of the model is p = 3/7.
-/

open Real

namespace EffectiveStiffnessRatioOfABond

/-- For positive p, r and rho, the left side of the self-consistency condition equals [12p + 18·rho·(1 − p)]r² − [6 − 8p + rho·(15p − 3)]r − 2·rho·p. -/
theorem self_consistency_expression_is_quadratic_in_effective_ratio (p r rho : ℝ) (hp : 0 < p) (hr : 0 < r) (hrho : 0 < rho) :
    2 * r * (p * (4 + 6 * r) - 3) - rho * (1 + 6 * r) * (p * (2 + 3 * r) - 3 * r) = (12 * p + 18 * rho * (1 - p)) * r ^ 2 - (6 - 8 * p + rho * (15 * p - 3)) * r - 2 * rho * p := by
  ring

/-- At the bond fraction p = 3/7, the effective stiffness ratio r = 1/2 is a root of the self-consistency quadratic for every positive original stiffness ratio rho. -/
theorem effective_ratio_one_half_is_root_at_threshold (rho : ℝ) (hrho : 0 < rho) :
    (12 * (3 / 7) + 18 * rho * (4 / 7)) * (1 / 2) ^ 2 - (6 - 8 * (3 / 7) + rho * (15 * (3 / 7) - 3)) * (1 / 2) - 2 * rho * (3 / 7) = 0 * rho := by
  ring

end EffectiveStiffnessRatioOfABond
